import Mathlib

/-!
# Proton spin branching and incomplete scrambling in NH⁺ → NH₂⁺ → NH₃⁺

The reaction XHₙ⁺ + H₂ → XHₙ₊₁⁺ + H passes through a complex with Ns = n+2 protons and conserved total proton spin Js. Reactants are unpolarised and uncorrelated; rates are spin-independent. Under complete proton scrambling, Bup and Bdn are the probabilities of product spin Js+1/2 and Js−1/2.

Under incomplete scrambling, direct abstraction has weight Γ/(Γ+Ns·w) and complete scrambling the remainder; Γ is the complex's decay rate, w the leaving site's exchange rate with each other site. This weight is sa for NH⁺ → NH₂⁺ and sb for NH₂⁺ → NH₃⁺. For H₂ of ortho fraction x, with ions keeping their spin between steps, the ortho fractions of NH₂⁺ (spin 1) and NH₃⁺ (spin 3/2) are taken as given:

a = (1−sa)(1/2+x/3) + 3·sa/4,
b = (1−sb)(a+x)/3 + 2·sb·a/3.

bP is the closed form of b for pure para-H₂.
-/

open Real

namespace ProtonSpinBranchingAndIncompleteScrambling

/-- For positive Ns and Js, the complete-scrambling branching fractions Bup = (Js+1)(Ns−2Js)/(Ns(2Js+1)) and Bdn = Js(Ns+2Js+2)/(Ns(2Js+1)) add up to 1. -/
theorem scrambling_branching_fractions_sum_to_one (Ns Js Bdn Bup : ℝ) (hNs : 0 < Ns) (hJs : 0 < Js)
    (eBdn : Bdn = Js * (Ns + 2 * Js + 2) / (Ns * (2 * Js + 1)))
    (eBup : Bup = (Js + 1) * (Ns - 2 * Js) / (Ns * (2 * Js + 1))) :
    Bup + Bdn = 1 := by
  subst eBup eBdn
  field_simp
  ring

/-- For normal hydrogen, x = 3/4, the expression a for the ortho fraction of NH₂⁺ equals 3/4 for every positive direct-abstraction weight sa. -/
theorem nh2_ion_ortho_fraction_three_quarters_for_normal_hydrogen (sa : ℝ) (hsa : 0 < sa) :
    (1 - sa) * (1 / 2 + 3 / 4 / 3) + 3 * sa / 4 = 3 / 4 := by
  ring

/-- For normal hydrogen, x = 3/4, the expression b for the ortho fraction of NH₃⁺ equals 1/2 for all positive direct-abstraction weights sa and sb. -/
theorem nh3_ion_ortho_fraction_one_half_for_normal_hydrogen (sa sb : ℝ) (hsa : 0 < sa) (hsb : 0 < sb) :
    (1 - sb) * ((1 - sa) * (1 / 2 + 3 / 4 / 3) + 3 * sa / 4 + 3 / 4) / 3 + 2 * sb * ((1 - sa) * (1 / 2 + 3 / 4 / 3) + 3 * sa / 4) / 3 = 1 / 2 := by
  ring

/-- For pure para-H₂, x = 0, and positive direct-abstraction weights sa and sb, the expression b for the ortho fraction of NH₃⁺ reduces to bP = (2+sa)(1+sb)/12. -/
theorem nh3_ion_ortho_fraction_closed_form_for_para_hydrogen (sa sb bP : ℝ) (hsa : 0 < sa) (hsb : 0 < sb) (ebP : bP = (2 + sa) * (1 + sb) / 12) :
    (1 - sb) * ((1 - sa) * (1 / 2 + 0 / 3) + 3 * sa / 4 + 0) / 3 + 2 * sb * ((1 - sa) * (1 / 2 + 0 / 3) + 3 * sa / 4) / 3 = bP := by
  subst ebP
  ring

end ProtonSpinBranchingAndIncompleteScrambling
